import Mathlib

/-!
# A clamped wafer over a particle: trial deflection profile and in-plane stiffnesses

A uniform pressure difference P presses a thin plate of bending rigidity B onto a flat rigid chuck, over a rigid point particle of height H. Kirchhoff's linear plate theory is assumed, without friction or adhesion. For a trial gap radius a and distance r from the particle, s = r/a and lam = Pa⁴/(64BH). The deflection in units of H is taken as ws = (1 − lam)·gs + lam·fs, where gs and fs are the values of two shape functions at s. log is the natural logarithm.

For a cubic crystal plate with (001) orientation, Ca and Cb are the elastic constants C₁₁ and C₁₂, and ex and ey are the normal strains along the in-plane cube axes x and y. Zero normal stress across the thickness gives the thickness strain −Cb·(ex + ey)/Ca.
-/

open Real

namespace AClampedWaferOverAParticle

/-- With gs = 1 − s² + 2s² ln s and fs = 1 − s⁴ + 4s² ln s, the scaled deflection (1 − lam)·gs + lam·fs equals 1 + (lam − 1)s² − lam·s⁴ + 2(1 + lam)s² ln s. -/
theorem trial_deflection_expanded (s lam fs gs ws : ℝ) (hs : 0 < s) (hlam : 0 < lam)
    (efs : fs = 1 - s ^ 4 + 4 * s ^ 2 * log s) (egs : gs = 1 - s ^ 2 + 2 * s ^ 2 * log s)
    (ews : ws = (1 - lam) * gs + lam * fs) :
    ws = 1 + (lam - 1) * s ^ 2 - lam * s ^ 4 + 2 * (1 + lam) * s ^ 2 * log s := by
  subst ews egs efs
  ring

/-- For every positive lam, the trial deflection is zero at the edge of the gap, s = 1. -/
theorem trial_deflection_vanishes_at_gap_edge (lam : ℝ) (hlam : 0 < lam) :
    (1 - lam) * (1 - 1 ^ 2 + 2 * 1 ^ 2 * log 1) + lam * (1 - 1 ^ 4 + 4 * 1 ^ 2 * log 1) = 0 := by
  norm_num

/-- For positive Ca, Cb, ex and ey, inserting the thickness strain −Cb·(ex + ey)/Ca into the normal stress along x gives Q₁₁·ex + Q₁₂·ey, with the in-plane stiffnesses Q₁₁ = Ca − Cb²/Ca and Q₁₂ = Cb − Cb²/Ca. -/
theorem in_plane_stress_with_thickness_strain_eliminated (Ca Cb ex ey : ℝ) (hCa : 0 < Ca) (hCb : 0 < Cb) (hex : 0 < ex) (hey : 0 < ey) :
    Ca * ex + Cb * ey + Cb * ((-Cb) * (ex + ey) / Ca) = (Ca - Cb ^ 2 / Ca) * ex + (Cb - Cb ^ 2 / Ca) * ey := by
  ring

end AClampedWaferOverAParticle
